import Mathlib

/-!
# Reflection factor of a metal with a Drude term and one interband oscillator

The non-retarded van der Waals attraction between identical metal half-spaces across vacuum depends on the reflection factor Δ = (ε − 1)/(ε + 1) at imaginary angular frequency ω = i·x. Surface modes lie where ε(ω) = −1. The permittivity is local, isotropic and lossless: ε(ω) = 1 − wp²/ω² + Om²/(w0² − ω²), so ε(i·x) = 1 + wp²/x² + Om²/(w0² + x²). Here wp is the Drude plasma frequency, w0 the interband oscillator's frequency and Om² its strength. Without the interband term the surface plasmon frequency is ωs = wp/√2. With it there are two surface modes, whose frequencies a and b satisfy a² + b² = ωs² + Om²/2 + w0² and a²b² = ωs²·w0². The last theorem takes Δ already written in terms of a and b. All variables are positive reals.
-/

open Real

namespace ReflectionFactorOfAMetalWith

/-- For the pure Drude permittivity ε(i·x) = 1 + wp²/x², the reflection factor equals ωs²/(ωs² + x²), with ωs² = wp²/2. -/
theorem drude_reflection_factor (x wp : ℝ) (hx : 0 < x) (hwp : 0 < wp) :
    wp ^ 2 / x ^ 2 / (2 + wp ^ 2 / x ^ 2) = wp ^ 2 / 2 / (wp ^ 2 / 2 + x ^ 2) := by
  field_simp
  ring

/-- At the real frequency ωs = wp/√2, assumed different from w0, the permittivity with the interband term equals −1 + Om²/(w0² − ωs²). -/
theorem permittivity_at_drude_surface_plasmon_frequency (w0 wp Om : ℝ) (hw0 : 0 < w0) (hwp : 0 < wp) (hOm : 0 < Om)
    (hne : w0 ^ 2 - (wp / √2) ^ 2 ≠ 0) (hne1 : w0 ^ 2 - wp ^ 2 / 2 ≠ 0) :
    1 - wp ^ 2 / (wp / √2) ^ 2 + Om ^ 2 / (w0 ^ 2 - (wp / √2) ^ 2) = (-1) + Om ^ 2 / (w0 ^ 2 - wp ^ 2 / 2) := by
  field_simp
  rw [Real.sq_sqrt (by positivity)]
  ring

/-- With both the Drude and the interband term, the reflection factor at imaginary frequency equals ((B − w0²)·x² + ωs²·w0²)/(x⁴ + B·x² + ωs²·w0²), where ωs² = wp²/2 and B = ωs² + Om²/2 + w0². -/
theorem reflection_factor_with_interband_term_as_rational_function (x w0 wp Om : ℝ) (hx : 0 < x) (hw0 : 0 < w0) (hwp : 0 < wp) (hOm : 0 < Om) :
    (wp ^ 2 / x ^ 2 + Om ^ 2 / (w0 ^ 2 + x ^ 2)) / (2 + wp ^ 2 / x ^ 2 + Om ^ 2 / (w0 ^ 2 + x ^ 2)) = ((wp ^ 2 / 2 + Om ^ 2 / 2) * x ^ 2 + wp ^ 2 * w0 ^ 2 / 2) / (x ^ 4 + (wp ^ 2 / 2 + Om ^ 2 / 2 + w0 ^ 2) * x ^ 2 + wp ^ 2 * w0 ^ 2 / 2) := by
  field_simp
  ring

/-- For a² ≠ b², the reflection factor written as ((a² + b² − w0²)·x² + a²b²)/((x² + a²)(x² + b²)) splits into two terms of Drude form, f·a²/(x² + a²) + (1 − f)·b²/(x² + b²). The weight is f = (w0² − a²)/(b² − a²). -/
theorem two_mode_reflection_factor_partial_fractions (x a b w0 : ℝ) (hx : 0 < x) (ha : 0 < a) (hb : 0 < b) (hw0 : 0 < w0)
    (hne : b ^ 2 - a ^ 2 ≠ 0) :
    ((a ^ 2 + b ^ 2 - w0 ^ 2) * x ^ 2 + a ^ 2 * b ^ 2) / ((x ^ 2 + a ^ 2) * (x ^ 2 + b ^ 2)) = (w0 ^ 2 - a ^ 2) / (b ^ 2 - a ^ 2) * a ^ 2 / (x ^ 2 + a ^ 2) + (1 - (w0 ^ 2 - a ^ 2) / (b ^ 2 - a ^ 2)) * b ^ 2 / (x ^ 2 + b ^ 2) := by
  field_simp
  ring

end ReflectionFactorOfAMetalWith
